import Mathlib

/-!
# Cooling of a plasma afterglow by wall losses

A plasma afterglow receives no power and loses particles and electron energy only to absorbing, floating walls. The bulk is uniform and quasineutral, with Maxwellian electrons at temperature Tₑ (energy units, initially T₀). Cold ions reach the Bohm speed in a thin collisionless presheath, then cross a thin collisionless sheath with potential drop ss·Tₑ/e, where ss is constant. Each escaping electron removes on average (ss + 5/2)Tₑ. The loss rate per particle is ν = ν₀√(Tₑ/T₀). Particle and energy balance give (3/2)dTₑ/dt = −(1 + ss)νTₑ, and Tₑ ∝ n^γ for density n, with γ = 2(1 + ss)/3. Define a = (1 + ss)ν₀/3.

In temperature_law_satisfies_cooling_equation, k is the initial loss rate ν₀ and tt is time, the differentiation variable. In decay_factor_splits_at_new_time_origin, k is instead a, tt is a new time origin, and tp is the time elapsed since then.
-/

open Real

namespace CoolingOfAPlasmaAfterglowBy

/-- For the temperature ratio Tₑ/T₀ = 1/(1 + at)² at t > 0, −3/2 times its time derivative equals (1 + ss)ν₀/(1 + at)³. This is the wall cooling term (1 + ss)νTₑ/T₀ with ν = ν₀/(1 + at). -/
theorem temperature_law_satisfies_cooling_equation (ss k tt : ℝ) (hss : 0 < ss) (hk : 0 < k) (htt : 0 < tt) :
    (-3) / 2 * deriv (fun tt ↦ 1 / (1 + (1 + ss) * k * tt / 3) ^ 2) tt = (1 + ss) * k / (1 + (1 + ss) * k * tt / 3) ^ 3 := by
  have hder : HasDerivAt (fun tt ↦ 1 / (1 + (1 + ss) * k * tt / 3) ^ 2) _ tt :=
    (hasDerivAt_const _ 1).fun_div (((((hasDerivAt_id' _).const_mul ((1 + ss) * k)).div_const 3).const_add 1).fun_pow 2) (by positivity)
  rw [hder.deriv]
  field_simp
  ring

/-- The prefactor (ss + 5/2)/(γ + 1) in the energy delivered to the walls, with γ = 2(1 + ss)/3, equals 3/2 for every positive ss. -/
theorem wall_energy_prefactor_eq_three_halves (ss : ℝ) (hss : 0 < ss) :
    (ss + 5 / 2) / (2 * (1 + ss) / 3 + 1) = 3 / 2 := by
  field_simp
  ring

/-- At time t = tt + tp, the factor 1 + at of the decay laws equals its value at the new origin tt times 1 + a′·tp, a factor of the same form with a′ = a/(1 + a·tt). -/
theorem decay_factor_splits_at_new_time_origin (k tt tp : ℝ) (hk : 0 < k) (htt : 0 < tt) (htp : 0 < tp) :
    1 + k * (tt + tp) = (1 + k * tt) * (1 + k / (1 + k * tt) * tp) := by
  field_simp
  ring

end CoolingOfAPlasmaAfterglowBy
